import Mathlib

/-!
# Planar undulator: transverse momentum and off-axis red shift

A classical electron (charge −e, mass mₑ) travels along z through a planar undulator with field B_y = B₀ sin(2πz/L). Radiation reaction is neglected, so its Lorentz factor γ is constant, and its transverse momentum obeys dpₓ/dz = eB_y. The deflection parameter is K = eB₀L/(2πmₑc). For γ² ≫ 1 + K² and observation angle θ ≪ 1 from the axis, harmonic m has wavelength λₘ = L(1 + K²/2 + γ²θ²)/(2mγ²) and photon energy Eₘ = hc/λₘ. The force law and this undulator equation are taken as premises.

In the theorems, k is K, z is the position along the axis, ell is the undulator period L, g is γ, and the variable t is the angle θ. All are assumed positive.
-/

open Real

namespace PlanarUndulatorTransverseMomentumAndOff

/-- The transverse momentum in units of mₑc, −K cos(2πz/L), has derivative (2πK/L) sin(2πz/L) with respect to z. By the definition of K, this is the force-law term eB_y/(mₑc). -/
theorem transverse_momentum_derivative (k z ell : ℝ) (hk : 0 < k) (hz : 0 < z) (hell : 0 < ell) :
    deriv (fun z ↦ (-k) * cos (2 * π * z / ell)) z = 2 * π * k / ell * sin (2 * π * z / ell) := by
  have hder : HasDerivAt (fun z ↦ (-k) * cos (2 * π * z / ell)) _ z :=
    (((hasDerivAt_id' _).const_mul (2 * π)).div_const ell).cos.const_mul (-k)
  rw [hder.deriv]
  ring

/-- The ratio of off-axis to on-axis photon energy given by the undulator equation, (1 + K²/2)/(1 + K²/2 + γ²θ²), equals 1/(1 + u²), where u = θγ/√(1 + K²/2). -/
theorem off_axis_energy_ratio_in_scaled_angle (k g t : ℝ) (hk : 0 < k) (hg : 0 < g) (ht : 0 < t) :
    (1 + k ^ 2 / 2) / (1 + k ^ 2 / 2 + g ^ 2 * t ^ 2) = 1 / (1 + (t * g / √(1 + k ^ 2 / 2)) ^ 2) := by
  field_simp
  rw [Real.sq_sqrt (by positivity)]
  ring

end PlanarUndulatorTransverseMomentumAndOff
